import Mathlib

/-!
# Exchange striction in a chain of two alternating ions

In a chain of alternating ions A and B with mean spacing dd, sublattice B shifts by x against A, so the bonds AB and BA have lengths dd + x and dd − x. Each bond is a spring of stiffness kk with energy ½·kk·x², and a pair of ions owns two bonds. The spins are held fixed; ca and cb are the mean scalar products of neighbouring spins on AB and BA bonds, both taken positive here. The exchange constant is either exp(−r/ell) at bond length r, in units of its prefactor, with decay length ell, or linear in r with slope a1. For fitted data the energy per pair is kk·x² − bb·x plus a constant, and the polarisation is gg·x, with value Pf at x = bb/(2·kk). The standard deviations of bb, kk and gg are q1, q2 and q3. The true displacement step is 1 + ss times the assumed one.
-/

open Real

namespace ExchangeStrictionInAChainOf

/-- For an exchange constant that decays exponentially with bond length, the derivative of the exchange energy per pair with respect to the displacement, taken at zero displacement, is the slope of the exchange constant at the mean spacing times the difference of the two spin correlations. -/
theorem exchange_energy_slope_at_zero_displacement (dd ell ca cb : ℝ) (hdd : 0 < dd) (hell : 0 < ell) (hca : 0 < ca) (hcb : 0 < cb) :
    deriv (fun x ↦ exp ((-(dd + x)) / ell) * ca + exp ((-(dd - x)) / ell) * cb) 0 = (-exp ((-dd) / ell)) / ell * (ca - cb) := by
  have hder : HasDerivAt (fun x ↦ exp ((-(dd + x)) / ell) * ca + exp ((-(dd - x)) / ell) * cb) _ 0 :=
    ((((hasDerivAt_id' _).const_add dd).fun_neg.div_const ell).exp.mul_const ca).fun_add ((((hasDerivAt_id' _).const_sub dd).fun_neg.div_const ell).exp.mul_const cb)
  rw [hder.deriv]
  ring

/-- With an exchange constant linear in bond length, the derivative of the elastic plus exchange energy with respect to the displacement is zero at x = −a1·(ca − cb)/(2·kk). -/
theorem energy_stationary_at_relaxed_displacement (kk ca cb a1 : ℝ) (hkk : 0 < kk) (hca : 0 < ca) (hcb : 0 < cb) (ha1 : 0 < a1) :
    deriv (fun x ↦ kk * x ^ 2 + a1 * (ca - cb) * x) ((-a1) * (ca - cb) / (2 * kk)) = 0 := by
  have hder : HasDerivAt (fun x ↦ kk * x ^ 2 + a1 * (ca - cb) * x) _ ((-a1) * (ca - cb) / (2 * kk)) :=
    (((hasDerivAt_id' _).fun_pow 2).const_mul kk).fun_add ((hasDerivAt_id' _).const_mul (a1 * (ca - cb)))
  rw [hder.deriv]
  grind

/-- The squared first-order error contributions of bb, kk and gg to the polarisation Pf add up to Pf² times the sum of the squared relative errors of these three quantities. -/
theorem polarisation_variance_from_relative_errors (kk bb gg q1 q2 q3 Pf : ℝ) (hkk : 0 < kk) (hbb : 0 < bb) (hgg : 0 < gg) (hq1 : 0 < q1)
    (hq2 : 0 < q2) (hq3 : 0 < q3) (ePf : Pf = gg * bb / (2 * kk)) :
    (deriv (fun bb ↦ gg * bb / (2 * kk)) bb * q1) ^ 2 + (deriv (fun kk ↦ gg * bb / (2 * kk)) kk * q2) ^ 2 + (deriv (fun gg ↦ gg * bb / (2 * kk)) gg * q3) ^ 2 = Pf ^ 2 * ((q1 / bb) ^ 2 + (q2 / kk) ^ 2 + (q3 / gg) ^ 2) := by
  subst ePf
  have hder1 : HasDerivAt (fun bb ↦ gg * bb / (2 * kk)) _ bb :=
    ((hasDerivAt_id' _).const_mul gg).div_const (2 * kk)
  have hder2 : HasDerivAt (fun kk ↦ gg * bb / (2 * kk)) _ kk :=
    (hasDerivAt_const _ (gg * bb)).fun_div ((hasDerivAt_id' _).const_mul 2) (by positivity)
  have hder3 : HasDerivAt (fun gg ↦ gg * bb / (2 * kk)) _ gg :=
    ((hasDerivAt_id' _).mul_const bb).div_const (2 * kk)
  rw [hder1.deriv, hder2.deriv, hder3.deriv]
  field_simp
  ring

/-- When bb is divided by 1 + ss and kk by (1 + ss)², the relaxed displacement bb/(2·kk) is multiplied by 1 + ss. -/
theorem relaxed_displacement_scales_with_step (kk ss bb : ℝ) (hkk : 0 < kk) (hss : 0 < ss) (hbb : 0 < bb) :
    bb / (1 + ss) / (2 * kk / (1 + ss) ^ 2) = (1 + ss) * bb / (2 * kk) := by
  field_simp

/-- When gg and bb are each divided by 1 + ss and kk by (1 + ss)², the polarisation at the relaxed displacement keeps its value Pf. -/
theorem polarisation_unchanged_by_step_error (kk ss bb gg Pf : ℝ) (hkk : 0 < kk) (hss : 0 < ss) (hbb : 0 < bb) (hgg : 0 < gg)
    (ePf : Pf = gg * bb / (2 * kk)) :
    gg / (1 + ss) * (bb / (1 + ss)) / (2 * kk / (1 + ss) ^ 2) = Pf := by
  subst ePf
  field_simp

end ExchangeStrictionInAChainOf
